import Mathlib

/-!
# In-plane stress difference in a (100) tin grain on copper

A (100) tin grain, modelled as a uniform, linearly elastic tetragonal layer with a free top surface, is perfectly bonded to a thick copper base that expands isotropically without bending. Axis 1 (an a-axis) is the film normal; axis 2 (the other a-axis) and axis 3 (the c-axis) lie in the plane. Heating by ΔT from the stress-free state produces the in-plane elastic (mismatch) strains u2 = (α_sub − α₂)ΔT and u3 = (α_sub − α₃)ΔT, where α_sub, α₂ and α₃ are the expansion coefficients of copper and of tin along axes 2 and 3. When these strains are equal, u denotes their common value. The reduced stiffnesses q22, q23 and q33, assumed positive, are qij = Cᵢⱼ − Cᵢ₁Cⱼ₁/C₁₁, with Cᵢⱼ the elastic stiffnesses of tin. The in-plane stresses (tension positive) are taken as σ₂ = q22·u2 + q23·u3 and σ₃ = q23·u2 + q33·u3.
-/

open Real

namespace InPlaneStressDifferenceInA

/-- The difference σ₂ − σ₃ between the stresses along the in-plane a-axis and the c-axis equals (q22 − q23)·u2 − (q33 − q23)·u3. -/
theorem stress_difference_in_terms_of_mismatch_strains (q22 q23 q33 u2 u3 : ℝ) (hq22 : 0 < q22) (hq23 : 0 < q23) (hq33 : 0 < q33) :
    q22 * u2 + q23 * u3 - (q23 * u2 + q33 * u3) = (q22 - q23) * u2 - (q33 - q23) * u3 := by
  ring

/-- When both in-plane mismatch strains equal u, the expression for the stress difference σ₂ − σ₃ reduces to (q22 − q33)·u. -/
theorem stress_difference_for_equal_mismatch_strains (q22 q23 q33 u : ℝ) (hq22 : 0 < q22) (hq23 : 0 < q23) (hq33 : 0 < q33) :
    (q22 - q23) * u - (q33 - q23) * u = (q22 - q33) * u := by
  ring

end InPlaneStressDifferenceInA
